import Mathlib

/-!
# Passage of a threading dislocation arm over an orthogonal misfit dislocation

A threading dislocation arm glides in a strained film of thickness hs and meets a misfit dislocation that lies across its path at the interface. The arm may pass through a channel of depth ds, measured down from the free surface. Far from the misfit line the mismatch strain has magnitude es. At height z above the interface the line reduces the glide force as a loss of mismatch strain Bs/z would. Glide in the channel needs the net strain As/ds, with As the same for every depth. The premise is that the net strain at the channel's lower edge, es − Bs/(hs − ds), must be at least As/ds. The mismatch strain demanded is thus fs = Bs/(hs − ds) + As/ds. Ps is the quadratic es·ds² − (es·hs + As − Bs)·ds + As·hs, Ds is its discriminant in ds, and dopt is the channel depth hs·√As/(√As + √Bs).
-/

open Real

namespace PassageOfAThreadingDislocationArm

/-- The derivative of the demanded mismatch strain with respect to channel depth is zero at the depth dopt. -/
theorem deriv_demanded_strain_eq_zero_at_dopt (As Bs hs dopt : ℝ) (hAs : 0 < As) (hBs : 0 < Bs) (hhs : 0 < hs) (hne : hs - dopt ≠ 0)
    (edopt : dopt = hs * √As / (√As + √Bs)) :
    deriv (fun ds ↦ Bs / (hs - ds) + As / ds) dopt = 0 := by
  subst edopt
  have hder : HasDerivAt (fun ds ↦ Bs / (hs - ds) + As / ds) _ (hs * √As / (√As + √Bs)) :=
    ((hasDerivAt_const _ Bs).fun_div ((hasDerivAt_id' _).const_sub hs) (by positivity)).fun_add ((hasDerivAt_const _ As).fun_div (hasDerivAt_id' _) (by positivity))
  rw [hder.deriv]
  grind

/-- The difference between the film's mismatch strain and the demanded strain, multiplied by −ds·(hs − ds), equals the quadratic Ps. -/
theorem strain_difference_mul_depths_eq_quadratic (As Bs hs ds es Ps fs : ℝ) (hAs : 0 < As) (hBs : 0 < Bs) (hhs : 0 < hs) (hds : 0 < ds)
    (hes : 0 < es) (hne : hs - ds ≠ 0)
    (ePs : Ps = es * ds ^ 2 - (es * hs + As - Bs) * ds + As * hs)
    (efs : fs = Bs / (hs - ds) + As / ds) :
    (-ds) * (hs - ds) * (es - fs) = Ps := by
  subst efs ePs
  field_simp
  ring

/-- For a channel as deep as the whole film, the quadratic takes the value Bs·hs. -/
theorem quadratic_at_full_film_depth (As Bs hs es : ℝ) (hAs : 0 < As) (hBs : 0 < Bs) (hhs : 0 < hs) (hes : 0 < es) :
    es * hs ^ 2 - (es * hs + As - Bs) * hs + As * hs = Bs * hs := by
  ring

/-- The discriminant Ds is the product of es·hs − (√As + √Bs)² and es·hs − (√As − √Bs)². -/
theorem discriminant_factorization (As Bs hs es Ds : ℝ) (hAs : 0 < As) (hBs : 0 < Bs) (hhs : 0 < hs) (hes : 0 < es)
    (eDs : Ds = (es * hs + As - Bs) ^ 2 - 4 * es * hs * As) :
    Ds = (es * hs - (√As + √Bs) ^ 2) * (es * hs - (√As - √Bs) ^ 2) := by
  subst eDs
  grind

/-- At the vertex of the parabola, the depth (es·hs + As − Bs)/(2·es), the quadratic takes the value −Ds/(4·es). -/
theorem quadratic_at_vertex_depth (As Bs hs es Ds : ℝ) (hAs : 0 < As) (hBs : 0 < Bs) (hhs : 0 < hs) (hes : 0 < es)
    (eDs : Ds = (es * hs + As - Bs) ^ 2 - 4 * es * hs * As) :
    es * ((es * hs + As - Bs) / (2 * es)) ^ 2 - (es * hs + As - Bs) * ((es * hs + As - Bs) / (2 * es)) + As * hs = (-Ds) / (4 * es) := by
  subst eDs
  field_simp
  ring

end PassageOfAThreadingDislocationArm
